import Mathlib

/-!
# Base-width loss of a resist line during residual-layer etching

An imprinted resist line stands on a residual layer of thickness q. Its walls have a constant taper angle a, measured from the vertical and positive when the line narrows upward. The layer is etched through, and etching continues for a fraction g of the breakthrough time (the overetch fraction). The lateral-to-vertical etch ratio is k. The total etched depth d = (1 + g)q is the total etch time multiplied by the vertical etch rate.

The resist is uniform, the substrate is not etched, and the line keeps a flat top. The profile moves rigidly down by the etched depth and inward by k times that depth. The base width, counting both sides, then shrinks by the base loss

L = 2q(g tan a + (1 + g)k).

The theorems take this expression as given, with all their variables positive.
-/

open Real

namespace BaseWidthLossOfAResist

/-- With no overetch (g = 0) and no lateral etching (k = 0), the base loss is zero. -/
theorem base_loss_zero_without_overetch_or_lateral_etch (q a : ℝ) (hq : 0 < q) (ha : 0 < a) :
    2 * q * (0 * tan a + (1 + 0) * 0) = 0 := by
  ring

/-- The base loss with the lateral ratio k doubled, minus the base loss with the overetch fraction g doubled, equals 2q(k − g tan a). -/
theorem base_loss_doubled_lateral_ratio_minus_doubled_overetch (q g k a : ℝ) (hq : 0 < q) (hg : 0 < g) (hk : 0 < k) (ha : 0 < a) :
    2 * q * (g * tan a + (1 + g) * (2 * k)) - 2 * q * (2 * g * tan a + (1 + 2 * g) * k) = 2 * q * (k - g * tan a) := by
  ring

/-- At fixed overetch fraction, lateral ratio and taper, the derivative of the base loss with respect to the residual-layer thickness q is 2(g tan a + (1 + g)k). -/
theorem base_loss_deriv_thickness_at_fixed_overetch_fraction (q g k a : ℝ) (hq : 0 < q) (hg : 0 < g) (hk : 0 < k) (ha : 0 < a) :
    deriv (fun q ↦ 2 * q * (g * tan a + (1 + g) * k)) q = 2 * (g * tan a + (1 + g) * k) := by
  have hder : HasDerivAt (fun q ↦ 2 * q * (g * tan a + (1 + g) * k)) _ q :=
    ((hasDerivAt_id' _).const_mul 2).mul_const (g * tan a + (1 + g) * k)
  rw [hder.deriv]
  ring

/-- At fixed residual-layer thickness, overetch fraction and taper, the derivative of the base loss with respect to the lateral ratio k is 2q(1 + g). -/
theorem base_loss_deriv_lateral_ratio (q g k a : ℝ) (hq : 0 < q) (hg : 0 < g) (hk : 0 < k) (ha : 0 < a) :
    deriv (fun k ↦ 2 * q * (g * tan a + (1 + g) * k)) k = 2 * q * (1 + g) := by
  have hder : HasDerivAt (fun k ↦ 2 * q * (g * tan a + (1 + g) * k)) _ k :=
    (((hasDerivAt_id' _).const_mul (1 + g)).const_add (g * tan a)).const_mul (2 * q)
  rw [hder.deriv]
  ring

/-- At fixed residual-layer thickness, lateral ratio and taper, the derivative of the base loss with respect to the overetch fraction g is 2q(tan a + k). -/
theorem base_loss_deriv_overetch_fraction (q g k a : ℝ) (hq : 0 < q) (hg : 0 < g) (hk : 0 < k) (ha : 0 < a) :
    deriv (fun g ↦ 2 * q * (g * tan a + (1 + g) * k)) g = 2 * q * (tan a + k) := by
  have hder : HasDerivAt (fun g ↦ 2 * q * (g * tan a + (1 + g) * k)) _ g :=
    (((hasDerivAt_id' _).mul_const (tan a)).fun_add (((hasDerivAt_id' _).const_add 1).mul_const k)).const_mul (2 * q)
  rw [hder.deriv]
  ring

/-- At fixed total etched depth d, lateral ratio and taper, with overetch fraction d/q − 1, the derivative of the base-loss expression with respect to the residual-layer thickness q is −2 tan a. -/
theorem base_loss_deriv_thickness_at_fixed_total_depth (q k d a : ℝ) (hq : 0 < q) (hk : 0 < k) (hd : 0 < d) (ha : 0 < a) :
    deriv (fun q ↦ 2 * q * ((d / q - 1) * tan a + (1 + (d / q - 1)) * k)) q = (-2) * tan a := by
  have hder : HasDerivAt (fun q ↦ 2 * q * ((d / q - 1) * tan a + (1 + (d / q - 1)) * k)) _ q :=
    ((hasDerivAt_id' _).const_mul 2).fun_mul (((((hasDerivAt_const _ d).fun_div (hasDerivAt_id' _) (by positivity)).sub_const 1).mul_const (tan a)).fun_add (((((hasDerivAt_const _ d).fun_div (hasDerivAt_id' _) (by positivity)).sub_const 1).const_add 1).mul_const k))
  rw [hder.deriv]
  field_simp
  ring

end BaseWidthLossOfAResist
